import Mathlib

/-!
# Sensitivity of the inferred immobile density to the total densities in a ballistic channel

Consider one parabolic, spin-degenerate subband of effective mass m at zero temperature, with full transmission and no injection from the drain. The saturated current per width is J = B n^(3/2)/m, where B is a constant and n is the mobile sheet density at the barrier top. The total density is N = n + nₜ, where the immobile density nₜ carries no current and is the same in all readings. Two readings (N₁, J₁) and (N₂, J₂) give nₜ = N₂ − (N₂ − N₁)/(1 − r), with r = (J₁/J₂)^(2/3).

In the theorems, j1 and j2 are the total densities N₁ and N₂ (not currents), and p is r. All three are positive, and p ≠ 1. Thus j2 − (j2 − j1)/(1 − p) is the inferred nₜ. Each derivative is taken with the other density and p held fixed.
-/

open Real

namespace SensitivityOfTheInferredImmobileDensity

/-- The derivative of the inferred immobile density with respect to the total density N₁ of the first reading, at fixed N₂ and r, is 1/(1 − r). -/
theorem immobile_density_deriv_first_total_density (j1 j2 p : ℝ) (hj1 : 0 < j1) (hj2 : 0 < j2) (hp : 0 < p) (hne : 1 - p ≠ 0) :
    deriv (fun j1 ↦ j2 - (j2 - j1) / (1 - p)) j1 = 1 / (1 - p) := by
  have hder : HasDerivAt (fun j1 ↦ j2 - (j2 - j1) / (1 - p)) _ j1 :=
    (((hasDerivAt_id' _).const_sub j2).div_const (1 - p)).const_sub j2
  rw [hder.deriv]
  ring

/-- The derivative of the inferred immobile density with respect to the total density N₂ of the second reading, at fixed N₁ and r, is −r/(1 − r). -/
theorem immobile_density_deriv_second_total_density (j1 j2 p : ℝ) (hj1 : 0 < j1) (hj2 : 0 < j2) (hp : 0 < p) (hne : 1 - p ≠ 0) :
    deriv (fun j2 ↦ j2 - (j2 - j1) / (1 - p)) j2 = (-p) / (1 - p) := by
  have hder : HasDerivAt (fun j2 ↦ j2 - (j2 - j1) / (1 - p)) _ j2 :=
    (hasDerivAt_id' _).fun_sub (((hasDerivAt_id' _).sub_const j1).div_const (1 - p))
  rw [hder.deriv]
  field_simp
  ring

end SensitivityOfTheInferredImmobileDensity
